import Mathlib

/-!
# Molecular angular momentum in Euler angles: divergence terms and the J = 3 ladder

A molecule's orientation is given by zyz Euler angles θ, φ, χ (th, ph, ch), with volume element sinθ dφ dθ dχ. Each angular momentum component, along molecule-fixed axes x, y, z or space-fixed axes X, Y, Z, is −iħD, with D a real vector field. It is Hermitian if D has zero divergence. Multiplied by sinθ, this divergence has one term per angle: that angle's derivative of the corresponding component of sinθ·D.

For total angular momentum J=3, with projection quantum numbers m=0 along Z and k along z, the wavefunctions are proportional to gₖ(θ)exp(ikχ). The operator (J_x+iJ_y)/ħ lowers k by one and turns gₖ into dgₖ/dθ + k·cotθ·gₖ. The symbols g3, g2, g1, gm1, gm2, gm3 are the unnormalized polar factors gₖ for k = 3, 2, 1, −1, −2, −3.
-/

open Real

namespace MolecularAngularMomentumInEulerAngles

/-- For positive θ and χ, the θ and χ terms of sinθ times the divergence of the molecule-fixed field D_x cancel: ∂(sinθ sinχ)/∂θ = −∂(cosθ cosχ)/∂χ. -/
theorem divergence_terms_cancel_molecule_fixed_x (th ch : ℝ) (hth : 0 < th) (hch : 0 < ch) :
    deriv (fun th ↦ sin th * sin ch) th = -deriv (fun ch ↦ cos th * cos ch) ch := by
  have hder1 : HasDerivAt (fun th ↦ sin th * sin ch) _ th :=
    (hasDerivAt_id' _).sin.mul_const (sin ch)
  have hder2 : HasDerivAt (fun ch ↦ cos th * cos ch) _ ch :=
    (hasDerivAt_id' _).cos.const_mul (cos th)
  rw [hder1.deriv, hder2.deriv]
  ring

/-- For positive θ and χ, the θ and χ terms of sinθ times the divergence of the molecule-fixed field D_y cancel: ∂(sinθ cosχ)/∂θ = −∂(−cosθ sinχ)/∂χ. -/
theorem divergence_terms_cancel_molecule_fixed_y (th ch : ℝ) (hth : 0 < th) (hch : 0 < ch) :
    deriv (fun th ↦ sin th * cos ch) th = -deriv (fun ch ↦ (-cos th) * sin ch) ch := by
  have hder1 : HasDerivAt (fun th ↦ sin th * cos ch) _ th :=
    (hasDerivAt_id' _).sin.mul_const (cos ch)
  have hder2 : HasDerivAt (fun ch ↦ (-cos th) * sin ch) _ ch :=
    (hasDerivAt_id' _).sin.const_mul (-cos th)
  rw [hder1.deriv, hder2.deriv]
  ring

/-- For positive θ and φ, the θ and φ terms of sinθ times the divergence of the space-fixed field D_X cancel: ∂(−sinθ sinφ)/∂θ = −∂(−cosθ cosφ)/∂φ. -/
theorem divergence_terms_cancel_space_fixed_x (th ph : ℝ) (hth : 0 < th) (hph : 0 < ph) :
    deriv (fun th ↦ (-sin th) * sin ph) th = -deriv (fun ph ↦ (-cos th) * cos ph) ph := by
  have hder1 : HasDerivAt (fun th ↦ (-sin th) * sin ph) _ th :=
    (hasDerivAt_id' _).sin.fun_neg.mul_const (sin ph)
  have hder2 : HasDerivAt (fun ph ↦ (-cos th) * cos ph) _ ph :=
    (hasDerivAt_id' _).cos.const_mul (-cos th)
  rw [hder1.deriv, hder2.deriv]
  ring

/-- For positive θ and φ, the θ and φ terms of sinθ times the divergence of the space-fixed field D_Y cancel: ∂(sinθ cosφ)/∂θ = −∂(−cosθ sinφ)/∂φ. -/
theorem divergence_terms_cancel_space_fixed_y (th ph : ℝ) (hth : 0 < th) (hph : 0 < ph) :
    deriv (fun th ↦ sin th * cos ph) th = -deriv (fun ph ↦ (-cos th) * sin ph) ph := by
  have hder1 : HasDerivAt (fun th ↦ sin th * cos ph) _ th :=
    (hasDerivAt_id' _).sin.mul_const (cos ph)
  have hder2 : HasDerivAt (fun ph ↦ (-cos th) * sin ph) _ ph :=
    (hasDerivAt_id' _).sin.const_mul (-cos th)
  rw [hder1.deriv, hder2.deriv]
  ring

/-- For θ > 0 with sinθ ≠ 0, the lowering step takes the polar factor g₃ = sin³θ to six times g₂ = sin²θ cosθ: dg₃/dθ + 3 cotθ g₃ = 6g₂. -/
theorem polar_factor_lowering_from_three_to_two (th g2 g3 : ℝ) (hth : 0 < th) (hne : sin th ≠ 0) (eg2 : g2 = (sin th) ^ 2 * cos th)
    (eg3 : g3 = (sin th) ^ 3) :
    deriv (fun th ↦ (sin th) ^ 3) th + 3 * cos th / sin th * g3 = 6 * g2 := by
  subst eg3 eg2
  have hder : HasDerivAt (fun th ↦ (sin th) ^ 3) _ th :=
    (hasDerivAt_id' _).sin.fun_pow 3
  rw [hder.deriv]
  field_simp
  ring

/-- For θ > 0, the lowering step takes the polar factor g₀ = 5cos³θ − 3cosθ to three times g₋₁ = −sinθ (5cos²θ − 1): dg₀/dθ = 3g₋₁. -/
theorem polar_factor_lowering_from_zero_to_minus_one (th g1 gm1 : ℝ) (hth : 0 < th) (eg1 : g1 = sin th * (5 * (cos th) ^ 2 - 1))
    (egm1 : gm1 = -g1) :
    deriv (fun th ↦ 5 * (cos th) ^ 3 - 3 * cos th) th = 3 * gm1 := by
  subst egm1 eg1
  have hder : HasDerivAt (fun th ↦ 5 * (cos th) ^ 3 - 3 * cos th) _ th :=
    (((hasDerivAt_id' _).cos.fun_pow 3).const_mul 5).fun_sub ((hasDerivAt_id' _).cos.const_mul 3)
  rw [hder.deriv]
  ring

/-- For θ > 0 with sinθ ≠ 0, the lowering step takes the polar factor g₋₁ = −sinθ (5cos²θ − 1) to ten times g₋₂ = sin²θ cosθ: dg₋₁/dθ − cotθ g₋₁ = 10g₋₂. -/
theorem polar_factor_lowering_from_minus_one_to_minus_two (th g1 gm1 g2 gm2 : ℝ) (hth : 0 < th) (hne : sin th ≠ 0)
    (eg1 : g1 = sin th * (5 * (cos th) ^ 2 - 1)) (egm1 : gm1 = -g1)
    (eg2 : g2 = (sin th) ^ 2 * cos th) (egm2 : gm2 = g2) :
    deriv (fun th ↦ -(sin th * (5 * (cos th) ^ 2 - 1))) th - cos th / sin th * gm1 = 10 * gm2 := by
  subst egm2 eg2 egm1 eg1
  have hder : HasDerivAt (fun th ↦ -(sin th * (5 * (cos th) ^ 2 - 1))) _ th :=
    ((hasDerivAt_id' _).sin.fun_mul ((((hasDerivAt_id' _).cos.fun_pow 2).const_mul 5).sub_const 1)).fun_neg
  rw [hder.deriv]
  field_simp
  ring

/-- For θ > 0 with sinθ ≠ 0, the lowering step takes the polar factor g₋₂ = sin²θ cosθ to g₋₃ = −sin³θ: dg₋₂/dθ − 2 cotθ g₋₂ = g₋₃. -/
theorem polar_factor_lowering_from_minus_two_to_minus_three (th g2 gm2 g3 gm3 : ℝ) (hth : 0 < th) (hne : sin th ≠ 0)
    (eg2 : g2 = (sin th) ^ 2 * cos th) (egm2 : gm2 = g2) (eg3 : g3 = (sin th) ^ 3)
    (egm3 : gm3 = -g3) :
    deriv (fun th ↦ (sin th) ^ 2 * cos th) th - 2 * cos th / sin th * gm2 = gm3 := by
  subst egm3 eg3 egm2 eg2
  have hder : HasDerivAt (fun th ↦ (sin th) ^ 2 * cos th) _ th :=
    ((hasDerivAt_id' _).sin.fun_pow 2).fun_mul (hasDerivAt_id' _).cos
  rw [hder.deriv]
  field_simp
  ring

/-- For θ > 0 with sinθ ≠ 0, the polar factor g₋₃ = −sin³θ at the bottom of the ladder satisfies dg₋₃/dθ = 3 cotθ g₋₃, so the lowering step takes it to zero. -/
theorem polar_factor_lowering_vanishes_at_minus_three (th g3 gm3 : ℝ) (hth : 0 < th) (hne : sin th ≠ 0) (eg3 : g3 = (sin th) ^ 3)
    (egm3 : gm3 = -g3) :
    deriv (fun th ↦ -(sin th) ^ 3) th = 3 * cos th / sin th * gm3 := by
  subst egm3 eg3
  have hder : HasDerivAt (fun th ↦ -(sin th) ^ 3) _ th :=
    ((hasDerivAt_id' _).sin.fun_pow 3).fun_neg
  rw [hder.deriv]
  field_simp
  ring

end MolecularAngularMomentumInEulerAngles
